import Mathlib

/-!
# Power for a π phase shift in a heated silicon waveguide

A heater of length L, centred at x=0, supplies uniform power p per length to a silicon waveguide. The steady temperature rise θ obeys −Ks·θ″+gs·θ=p, with zero right side outside the heater. The constant gs is the thermal conductance per length to the substrate, and Ks is the core's thermal conductivity times its cross-sectional area. The decay length is ell=√(Ks/gs), and us=L/(2·ell). The optical phase shift is (2π·bs/lams)∫θ dx, where lams is the vacuum wavelength and bs=dn_eff/dT the constant temperature derivative of the effective index. P0s=lams·gs/(2·bs) is the π-shift power when no heat leaves through the ends. An anchored end has thermal conductance Ge to the substrate, and Bs=Ge/(Ge+gs·ell·tanh us). Clamped ends stay at the substrate temperature. Finally, v is the tolerated relative excess of the π-shift power over P0s.
-/

open Real

namespace PowerForAPhaseShiftIn

/-- The uniform temperature rise P0s/(gs·L) of a guide with insulated ends at the π-shift power equals lams/(2·bs·L). -/
theorem insulated_temperature_rise_at_pi_shift_power (L gs lams bs P0s : ℝ) (hL : 0 < L) (hgs : 0 < gs) (hlams : 0 < lams) (hbs : 0 < bs)
    (eP0s : P0s = lams * gs / (2 * bs)) :
    P0s / (gs * L) = lams / (2 * bs * L) := by
  subst eP0s
  field_simp

/-- In a guide that continues beyond the heater, the temperature profile under the heater and the exponentially decaying profile outside it have the same slope at the heater edge x = L/2. -/
theorem temperature_slopes_match_at_heater_edge (L ell p gs : ℝ) (hL : 0 < L) (hell : 0 < ell) (hp : 0 < p) (hgs : 0 < gs) :
    deriv (fun x ↦ p / gs * (1 - exp (-(L / (2 * ell))) * cosh (x / ell))) (L / 2) = deriv (fun x ↦ p / gs * sinh (L / (2 * ell)) * exp ((-x) / ell)) (L / 2) := by
  have hder1 : HasDerivAt (fun x ↦ p / gs * (1 - exp (-(L / (2 * ell))) * cosh (x / ell))) _ (L / 2) :=
    ((((hasDerivAt_id' _).div_const ell).cosh.const_mul (exp (-(L / (2 * ell))))).const_sub 1).const_mul (p / gs)
  have hder2 : HasDerivAt (fun x ↦ p / gs * sinh (L / (2 * ell)) * exp ((-x) / ell)) _ (L / 2) :=
    ((hasDerivAt_id' _).fun_neg.div_const ell).exp.const_mul (p / gs * sinh (L / (2 * ell)))
  rw [hder1.deriv, hder2.deriv]
  ring

/-- For the anchored-end profile θ(x) = (p/gs)·(1 − Bs·cosh(x/ell)/cosh us), the heat current −Ks·θ′ at the end x = L/2 equals p·ell·Bs·tanh us. -/
theorem heat_current_at_anchored_end (L ell p gs Ge us Bs Ks : ℝ) (hL : 0 < L) (hell : 0 < ell) (hp : 0 < p) (hgs : 0 < gs)
    (hGe : 0 < Ge) (eus : us = L / (2 * ell)) (eBs : Bs = Ge / (Ge + gs * ell * tanh us))
    (eKs : Ks = gs * ell ^ 2) :
    (-Ks) * deriv (fun x ↦ p / gs * (1 - Ge / (Ge + gs * ell * tanh (L / (2 * ell))) * cosh (x / ell) / cosh (L / (2 * ell)))) (L / 2) = p * ell * Bs * tanh us := by
  subst eKs eBs eus
  have hder : HasDerivAt (fun x ↦ p / gs * (1 - Ge / (Ge + gs * ell * tanh (L / (2 * ell))) * cosh (x / ell) / cosh (L / (2 * ell)))) _ (L / 2) :=
    (((((hasDerivAt_id' _).div_const ell).cosh.const_mul (Ge / (Ge + gs * ell * tanh (L / (2 * ell))))).div_const (cosh (L / (2 * ell)))).const_sub 1).const_mul (p / gs)
  rw [hder.deriv]
  rw [Real.tanh_eq_sinh_div_cosh]
  field_simp

/-- The expression 3·P0s/us², the leading term of the π-shift power for a short section with clamped ends, equals 6·lams·Ks/(bs·L²). -/
theorem short_clamped_power_in_terms_of_core_conduction (L ell gs lams bs Ks P0s us : ℝ) (hL : 0 < L) (hell : 0 < ell) (hgs : 0 < gs)
    (hlams : 0 < lams) (hbs : 0 < bs) (eKs : Ks = gs * ell ^ 2)
    (eP0s : P0s = lams * gs / (2 * bs)) (eus : us = L / (2 * ell)) :
    3 * P0s / us ^ 2 = 6 * lams * Ks / (bs * L ^ 2) := by
  subst eus eP0s eKs
  field_simp
  ring

/-- At the length L = 2·ell·(1 + 1/v), the expression 1/(1 − 2·ell/L) − 1, which serves as the bound on the relative excess power for anchored ends, equals the tolerance v. -/
theorem excess_power_bound_equals_tolerance_at_threshold_length (ell v : ℝ) (hell : 0 < ell) (hv : 0 < v)
    (hne : 1 - 2 * ell / (2 * ell * (1 + 1 / v)) ≠ 0) :
    1 / (1 - 2 * ell / (2 * ell * (1 + 1 / v))) - 1 = v := by
  field_simp
  ring

end PowerForAPhaseShiftIn
